import Mathlib

/-!
# Transformed concentration profiles in a columnar diffusion barrier

An initially empty barrier of thickness L consists of plate-shaped columns of width d0, separated by grain boundaries of diffusivity D_b. The boundary concentration is c₀ at the source (X = 0) and zero at the sink (X = 1), X being depth divided by L. Diffusant enters the columns sideways with lattice diffusivity Dg0. At the walls, the column concentration is the boundary concentration divided by the segregation factor s0.

Concentrations are Laplace transformed in t/tz, where t is time and tz = L²/D_b, with transform variable sg. The boundary profile c̄ obeys ∂²c̄/∂X² = w²c̄, where w depends on sg. Two solutions are taken as given: c̄ = (c₀/sg) sinh(w(1 − X))/sinh w in the boundaries, and c̄ cosh(k(d0/2 − y))/(s0 cosh(k·d0/2)) in the columns, with y the distance from a wall and k = √(sg/(Dg0·tz)). All parameters are positive reals.
-/

open Real

namespace TransformedConcentrationProfilesInAColumnar

/-- For w > 0, minus the derivative with respect to X of the normalized grain-boundary profile sinh(w(1 − X))/sinh w equals w/sinh w at the sink X = 1. -/
theorem boundary_profile_gradient_at_sink (w : ℝ) (hw : 0 < w) :
    -deriv (fun X ↦ sinh (w * (1 - X)) / sinh w) 1 = w / sinh w := by
  have hder : HasDerivAt (fun X ↦ sinh (w * (1 - X)) / sinh w) _ 1 :=
    (((hasDerivAt_id' _).const_sub 1).const_mul w).sinh.div_const (sinh w)
  rw [hder.deriv]
  simp
  ring

/-- At the wall y = 0, the transformed column profile divided by the transformed boundary concentration equals 1/s0, the ratio required by local equilibrium. -/
theorem column_profile_meets_wall_equilibrium (sg Dg0 tz s0 d0 : ℝ) (hsg : 0 < sg) (hDg0 : 0 < Dg0) (htz : 0 < tz) (hs0 : 0 < s0)
    (hd0 : 0 < d0) :
    cosh (√(sg / (Dg0 * tz)) * (d0 / 2 - 0)) / (s0 * cosh (√(sg / (Dg0 * tz)) * d0 / 2)) = 1 / s0 := by
  field_simp
  ring

end TransformedConcentrationProfilesInAColumnar
